import Mathlib

/-!
# Screening, removal energy and orbital splitting in 1s² and a 2p³ model of nitrogen

Electrons around a point charge Zs occupy hydrogenic orbitals of adjustable charge ζ (zs); units are atomic. The 1s² energy is ζ² − 2·Zs·ζ + 5ζ/8. Nitrogen is modelled by three parallel-spin 2p electrons, Zs replacing nucleus and core. Each 2p electron contributes ζ²/8 − Zs·ζ/4, each parallel pair F0 − F2/5, with Slater integrals F0 = 93ζ/512 and F2 = 45ζ/512. For N such electrons the optimal ζ is Zs − (N−1)·sc, if positive, with screening constant sc = 21/64. Iz is the energy to remove one of three. Ks = 3F2/25 is the exchange integral between different 2p orbitals. With the z orbital lowered by dd at fixed ζ, the lowest doublet, mixing two determinants, lies at G = 4·Ks − √(Ks² + dd²) relative to the quartet; wup is the upper determinant's weight. These expressions are taken as given.
-/

open Real

namespace ScreeningRemovalEnergyAndOrbitalSplitting

/-- At ζ = Zs − 5/16, the 1s² energy equals −(Zs − 5/16)². -/
theorem energy_1s2_at_screened_charge (Zs : ℝ) (hZs : 0 < Zs) :
    (Zs - 5 / 16) ^ 2 - 2 * Zs * (Zs - 5 / 16) + 5 * (Zs - 5 / 16) / 8 = -(Zs - 5 / 16) ^ 2 := by
  ring

/-- At ζ = Zs − 2·sc, the energy expression for three parallel 2p electrons equals −3·Zs²/8 + 3·sc·Zs/2 − 3·sc²/2. -/
theorem energy_2p3_at_screened_charge (Zs sc : ℝ) (hZs : 0 < Zs) (esc : sc = 21 / 64) :
    3 * ((Zs - 2 * sc) ^ 2 / 8 - Zs * (Zs - 2 * sc) / 4) + 3 * (93 / 512) * (Zs - 2 * sc) - 3 / 5 * (45 / 512) * (Zs - 2 * sc) = (-3) * Zs ^ 2 / 8 + 3 * sc * Zs / 2 - 3 * sc ^ 2 / 2 := by
  subst esc
  ring

/-- In unscreened orbitals, ζ = Zs, the energy of three parallel 2p electrons equals −3·Zs²/8 + 3·sc·Zs/2. -/
theorem energy_2p3_in_unscreened_orbitals (Zs sc : ℝ) (hZs : 0 < Zs) (esc : sc = 21 / 64) :
    3 * (Zs ^ 2 / 8 - Zs * Zs / 4) + 3 * (93 / 512) * Zs - 3 / 5 * (45 / 512) * Zs = (-3) * Zs ^ 2 / 8 + 3 * sc * Zs / 2 := by
  subst esc
  ring

/-- For positive orbital charge zs, the exchange energy 9F2/25 divided by 3·zs²/8, the magnitude of the 2p³ energy when zs is optimal, equals 27/(320·zs). -/
theorem exchange_share_of_2p3_energy (zs : ℝ) (hzs : 0 < zs) :
    9 / 25 * (45 / 512) * zs / (3 * zs ^ 2 / 8) = 27 / (320 * zs) := by
  field_simp
  ring

/-- The energy expression for high-spin 2p² at ζ = Zs − sc minus that for high-spin 2p³ at ζ = Zs − 2·sc equals Iz = Zs²/8 − sc·Zs + 5·sc²/4. -/
theorem removal_energy_from_2p3 (Zs sc Iz : ℝ) (hZs : 0 < Zs) (esc : sc = 21 / 64)
    (eIz : Iz = Zs ^ 2 / 8 - sc * Zs + 5 * sc ^ 2 / 4) :
    2 * ((Zs - sc) ^ 2 / 8 - Zs * (Zs - sc) / 4) + 93 / 512 * (Zs - sc) - 1 / 5 * (45 / 512) * (Zs - sc) - (3 * ((Zs - 2 * sc) ^ 2 / 8 - Zs * (Zs - 2 * sc) / 4) + 3 * (93 / 512) * (Zs - 2 * sc) - 3 / 5 * (45 / 512) * (Zs - 2 * sc)) = Iz := by
  subst eIz esc
  ring

/-- With sc = 21/64 and Zc = (4 + √6)·sc, the removal energy Zs²/8 − sc·Zs + 5·sc²/4 equals (√6·sc/4)(Zs − Zc) + (Zs − Zc)²/8. -/
theorem removal_energy_about_threshold_charge (Zs : ℝ) (hZs : 0 < Zs) :
    Zs ^ 2 / 8 - 21 / 64 * Zs + 5 * (21 / 64) ^ 2 / 4 = √6 * (21 / 64) / 4 * (Zs - (4 + √6) * 21 / 64) + (Zs - (4 + √6) * 21 / 64) ^ 2 / 8 := by
  grind

/-- The energy expression for high-spin 2p² at the frozen 2p³ value ζ = Zs − 2·sc exceeds that at the relaxed value ζ = Zs − sc by sc²/4, independently of Zs. -/
theorem energy_cost_of_frozen_orbitals (Zs sc : ℝ) (hZs : 0 < Zs) (esc : sc = 21 / 64) :
    2 * ((Zs - 2 * sc) ^ 2 / 8 - Zs * (Zs - 2 * sc) / 4) + 93 / 512 * (Zs - 2 * sc) - 1 / 5 * (45 / 512) * (Zs - 2 * sc) - (2 * ((Zs - sc) ^ 2 / 8 - Zs * (Zs - sc) / 4) + 93 / 512 * (Zs - sc) - 1 / 5 * (45 / 512) * (Zs - sc)) = sc ^ 2 / 4 := by
  subst esc
  ring

/-- For positive splitting dd and exchange integral Ks, let G′ be the derivative of the doublet energy G with respect to dd at fixed Ks. Then (1 + G′)/2 equals the weight wup = (1 − dd/√(Ks² + dd²))/2. -/
theorem upper_determinant_weight_from_doublet_slope (dd Ks wup : ℝ) (hdd : 0 < dd) (hKs : 0 < Ks)
    (ewup : wup = (1 - dd / √(Ks ^ 2 + dd ^ 2)) / 2) :
    (1 + deriv (fun dd ↦ 4 * Ks - √(Ks ^ 2 + dd ^ 2)) dd) / 2 = wup := by
  subst ewup
  have hder : HasDerivAt (fun dd ↦ 4 * Ks - √(Ks ^ 2 + dd ^ 2)) _ dd :=
    ((((hasDerivAt_id' _).fun_pow 2).const_add (Ks ^ 2)).sqrt (by positivity)).const_sub (4 * Ks)
  rw [hder.deriv]
  ring

end ScreeningRemovalEnergyAndOrbitalSplitting
